import Mathlib

/-!
# NF₃ destruction in a heated plug-flow tube: the Damköhler number and its temperature dependence

Nitrogen carrying dilute NF₃ passes through a heated tube as an ideal gas in steady plug flow, at uniform temperature Ts and pressure Ps, with constant total molar flow ns. Rs is the gas constant, Vs the reacting volume and v the volume traversed from the entrance. NF₃ is destroyed by an irreversible first-order reaction with rate constant ks = As·exp(−Es/(Rs·Ts)), where As is the prefactor and Es the molar activation energy. Its mole fraction y obeys ns·dy/dv = −ks·Ps·y/(Rs·Ts). The Damköhler number D is the rate constant times the residence time Ps·Vs/(ns·Rs·Ts), and the fraction of NF₃ leaving the tube is exp(−D). The dimensionless activation energy is x = Es/(Rs·Ts). All these quantities are positive. Prescribing D fixes x·exp(−x) and hence w·exp(w), where w = −x.
-/

open Real

namespace NfDestructionInAHeatedPlug

/-- The profile y(v) = exp(−ks·Ps·v/(ns·Rs·Ts)), the NF₃ mole fraction relative to its inlet value, satisfies the balance ns·dy/dv = −ks·Ps·y/(Rs·Ts). -/
theorem exponential_profile_satisfies_plug_flow_balance (Rs Ts Ps ns ks v : ℝ) (hRs : 0 < Rs) (hTs : 0 < Ts) (hPs : 0 < Ps) (hns : 0 < ns)
    (hks : 0 < ks) (hv : 0 < v) :
    ns * deriv (fun v ↦ exp ((-ks) * Ps * v / (ns * Rs * Ts))) v = (-ks) * Ps / (Rs * Ts) * exp ((-ks) * Ps * v / (ns * Rs * Ts)) := by
  have hder : HasDerivAt (fun v ↦ exp ((-ks) * Ps * v / (ns * Rs * Ts))) _ v :=
    (((hasDerivAt_id' _).const_mul ((-ks) * Ps)).div_const (ns * Rs * Ts)).exp
  rw [hder.deriv]
  field_simp

/-- At the temperature Es/(Rs·x), the Arrhenius rate constant times the residence time equals (As·Vs·Ps/(ns·Es))·x·exp(−x). -/
theorem damkohler_number_in_dimensionless_activation_energy (As Es Rs Vs Ps ns x : ℝ) (hAs : 0 < As) (hEs : 0 < Es) (hRs : 0 < Rs) (hVs : 0 < Vs)
    (hPs : 0 < Ps) (hns : 0 < ns) (hx : 0 < x) :
    As * exp ((-Es) / (Rs * (Es / (Rs * x)))) * Ps * Vs / (ns * Rs * (Es / (Rs * x))) = As * Vs * Ps / (ns * Es) * x * exp (-x) := by
  field_simp

/-- For every real w, the derivative of w·exp(w) with respect to w is (1 + w)·exp(w). -/
theorem deriv_w_mul_exp_w (w : ℝ) :
    deriv (fun w ↦ w * exp w) w = (1 + w) * exp w := by
  have hder : HasDerivAt (fun w ↦ w * exp w) _ w :=
    (hasDerivAt_id' _).fun_mul (hasDerivAt_id' _).exp
  rw [hder.deriv]
  ring

/-- At fixed pressure, volume, molar flow and Arrhenius parameters, the logarithmic slope of the Damköhler number with temperature, Ts·d(ln D)/dTs, equals Es/(Rs·Ts) − 1. -/
theorem logarithmic_temperature_slope_of_damkohler_number (As Es Rs Ts Vs Ps ns : ℝ) (hAs : 0 < As) (hEs : 0 < Es) (hRs : 0 < Rs) (hTs : 0 < Ts)
    (hVs : 0 < Vs) (hPs : 0 < Ps) (hns : 0 < ns) :
    Ts * deriv (fun Ts ↦ log (As * exp ((-Es) / (Rs * Ts)) * Ps * Vs / (ns * Rs * Ts))) Ts = Es / (Rs * Ts) - 1 := by
  have hder : HasDerivAt (fun Ts ↦ log (As * exp ((-Es) / (Rs * Ts)) * Ps * Vs / (ns * Rs * Ts))) _ Ts :=
    ((((((hasDerivAt_const _ (-Es)).fun_div ((hasDerivAt_id' _).const_mul Rs) (by positivity)).exp.const_mul As).mul_const Ps).mul_const Vs).fun_div ((hasDerivAt_id' _).const_mul (ns * Rs)) (by positivity)).log (by positivity)
  rw [hder.deriv]
  field_simp
  ring

end NfDestructionInAHeatedPlug
